import Mathlib

/-!
# Spin-fluctuation resistivity of a magnetic semiconductor above the Curie temperature

Degenerate carriers in a parabolic band scatter weakly from classical spins on a simple cubic lattice, one spin per cell, above the Curie temperature T_c. Spin fluctuations at wavevector q are proportional to 1/(r + ξ₀²q²), where ξ₀ is the bare magnetic length and r = (ξ₀/ξ)², with ξ the correlation length. A small magnetization M lowers the resistivity by the fraction C·(M/M_s)², where M_s is the saturation magnetization; this defines the coefficient C.

kF is the Fermi wavevector, kk = 2·kF·ξ₀, tt = T/T_c, and xx is the number of carriers per cell. In a collision, a carrier of mass m takes up the wavevector qq and the energy ħω, and ww = 2mω/ħ. The carrier density is kF³/(3π²).
-/

open Real

namespace SpinFluctuationResistivityOfAMagnetic

/-- The contribution of one spin component to the resistivity is, up to a factor independent of r, 2/kk² · (1 − r·ln(1 + kk²/r)/kk²). Its derivative with respect to r is −2/kk⁴ · (ln(1 + kk²/r) − kk²/(kk² + r)). -/
theorem deriv_resistivity_weight_wrt_r (r kk : ℝ) (hr : 0 < r) (hkk : 0 < kk) :
    deriv (fun r ↦ 2 / kk ^ 2 * (1 - r * log (1 + kk ^ 2 / r) / kk ^ 2)) r = (-2) / kk ^ 4 * (log (1 + kk ^ 2 / r) - kk ^ 2 / (kk ^ 2 + r)) := by
  have hder : HasDerivAt (fun r ↦ 2 / kk ^ 2 * (1 - r * log (1 + kk ^ 2 / r) / kk ^ 2)) _ r :=
    ((((hasDerivAt_id' _).fun_mul ((((hasDerivAt_const _ (kk ^ 2)).fun_div (hasDerivAt_id' _) (by positivity)).const_add 1).log (by positivity))).div_const (kk ^ 2)).const_sub 1).const_mul (2 / kk ^ 2)
  rw [hder.deriv]
  field_simp
  ring

/-- With the initial wavevector component along the transfer equal to (ww − qq²)/(2·qq), the cross-sectional discs of the Fermi sphere at the initial and final components differ in area by π·ww. -/
theorem fermi_disc_area_difference (qq ww : ℝ) (hqq : 0 < qq) (hww : 0 < ww) :
    π * (((ww - qq ^ 2) / (2 * qq) + qq) ^ 2 - ((ww - qq ^ 2) / (2 * qq)) ^ 2) = π * ww := by
  field_simp
  ring

/-- The numerical and density-dependent prefactor of the resistivity obtained from momentum relaxation equals the one obtained from the heat produced by drifting carriers, 1/(12π³n²), with n = kF³/(3π²) the carrier density. -/
theorem resistivity_prefactors_agree (kF : ℝ) (hkF : 0 < kF) :
    kF / (π * (kF ^ 3 / (3 * π ^ 2))) / (4 * kF ^ 4) = 1 / (12 * π ^ 3 * (kF ^ 3 / (3 * π ^ 2)) ^ 2) := by
  field_simp
  ring

/-- When the scaling estimate 1/kk² of C is subtracted from the lower bound tt/(tt − 1 + kk²) on C, the numerator over the common denominator is tt·kk² − (tt − 1 + kk²). This numerator equals (tt − 1)·(kk² − 1). -/
theorem coefficient_bound_minus_estimate_numerator (kk tt : ℝ) (hkk : 0 < kk) (htt : 0 < tt) :
    tt * kk ^ 2 - (tt - 1 + kk ^ 2) = (tt - 1) * (kk ^ 2 - 1) := by
  ring

/-- A sphere of radius 2·kF in wavevector space has 4·xx times the volume of the Brillouin zone of the simple cubic lattice, with the lattice constant as the unit of length. -/
theorem zone_fraction_of_double_fermi_sphere (xx : ℝ) (hxx : 0 < xx) :
    4 * π / 3 * 8 * (3 * π ^ 2 * xx) / (2 * π) ^ 3 = 4 * xx := by
  field_simp
  ring

end SpinFluctuationResistivityOfAMagnetic
